import Mathlib

/-!
# Bias-temperature degradation under a reflecting cap: small deviations from the plateau

Stress breaks Si–H bonds at a transistor interface x = 0; repair is proportional to broken-bond density and local atomic-hydrogen concentration. Dilute carriers of ss hydrogen atoms (H, or H₂ in interface equilibrium with H) diffuse with coefficient Ds through a trap-free, initially hydrogen-free layer of thickness Ls with a reflecting cap.

nn counts broken bonds per area; cc is the interface carrier concentration. On the plateau nn = ns, the broken fraction is th, breaking and repair each have rate Rs per area, and the carrier concentration is c∞ = ns/(ss·Ls). rr is reaction time ns/Rs over diffusion time Ls²/Ds; z is a mode's wavenumber times Ls.

With u the excess hydrogen atoms per area between the plane ξ = x/Ls and the cap, ww is |∂u/∂ξ| in the free-energy theorem and |∂u/∂t| in the dissipation theorem. Energies are in units of kB·T.
-/

open Real

namespace BiasTemperatureDegradationUnderAReflecting

/-- With ns/th bonds per area in total and the hydrogen concentration held at its plateau value, the breaking rate minus the repair rate has derivative −Rs/(ns·(1 − th)) with respect to nn at nn = ns. -/
theorem net_breaking_rate_slope_in_broken_bond_density (ns Rs th : ℝ) (hns : 0 < ns) (hRs : 0 < Rs) (hth : 0 < th) (hne : ns / th - ns ≠ 0)
    (hne1 : ns * (1 - th) ≠ 0) :
    deriv (fun nn ↦ Rs * (ns / th - nn) / (ns / th - ns) - Rs * nn / ns) ns = (-Rs) / (ns * (1 - th)) := by
  have hder : HasDerivAt (fun nn ↦ Rs * (ns / th - nn) / (ns / th - ns) - Rs * nn / ns) _ ns :=
    ((((hasDerivAt_id' _).const_sub (ns / th)).const_mul Rs).div_const (ns / th - ns)).fun_sub (((hasDerivAt_id' _).const_mul Rs).div_const ns)
  rw [hder.deriv]
  grind

/-- For H₂ carriers, with nn held at ns, the repair term −Rs·√(cc/c∞) of the net breaking rate has derivative −Rs·Ls/ns with respect to cc at cc = c∞ = ns/(2·Ls). -/
theorem repair_term_slope_in_molecule_concentration (Ls ns Rs : ℝ) (hLs : 0 < Ls) (hns : 0 < ns) (hRs : 0 < Rs) :
    deriv (fun cc ↦ (-Rs) * √(cc / (ns / (2 * Ls)))) (ns / (2 * Ls)) = (-Rs) * Ls / ns := by
  have hder : HasDerivAt (fun cc ↦ (-Rs) * √(cc / (ns / (2 * Ls)))) _ (ns / (2 * Ls)) :=
    (((hasDerivAt_id' _).div_const (ns / (2 * Ls))).sqrt (by positivity)).const_mul (-Rs)
  rw [hder.deriv]
  field_simp
  ring

/-- For a cosine diffusion mode with interface concentration excess δc = cos z and broken-bond excess δN = ss·Ls·sin z/z, the residual of the linearised rate law multiplied by the reaction time ns/Rs is −rr·z²·δN + δN/(1 − th) + Ls·δc. This expression, divided by δN/ss, equals z·cot z − ss·rr·z² + ss/(1 − th). -/
theorem scaled_rate_law_residual_of_cosine_mode (z Ls ss rr th : ℝ) (hz : 0 < z) (hLs : 0 < Ls) (hss : 0 < ss) (hrr : 0 < rr)
    (hth : 0 < th) (hne : Ls * sin z / z ≠ 0) (hne1 : z * (1 - th) ≠ 0) (hne2 : sin z ≠ 0)
    (hne3 : 1 - th ≠ 0) :
    ((-rr) * z ^ 2 * ss * Ls * sin z / z + ss * Ls * sin z / (z * (1 - th)) + Ls * cos z) / (Ls * sin z / z) = z * cos z / sin z - ss * rr * z ^ 2 + ss / (1 - th) := by
  field_simp
  ring

/-- For a concentration deviation of magnitude |δc| = ww/(ss·Ls), the carriers' second-order free energy per area and per unit ξ, Ls·δc²/(2·c∞), equals ww²/(2·ss·ns). -/
theorem second_order_carrier_free_energy_per_scaled_depth (Ls ns ss ww : ℝ) (hLs : 0 < Ls) (hns : 0 < ns) (hss : 0 < ss) (hww : 0 < ww) :
    Ls * (ww / (ss * Ls)) ^ 2 / (2 * ns / (ss * Ls)) = ww ^ 2 / (2 * ss * ns) := by
  field_simp

/-- For a carrier flux of magnitude J = ww/ss, the rate of dissipation by diffusion per area and per unit ξ, Ls·J²/(Ds·c∞), equals the diffusion time Ls²/Ds times ww²/(ss·ns). -/
theorem diffusive_dissipation_per_scaled_depth (Ls ns ss Ds ww : ℝ) (hLs : 0 < Ls) (hns : 0 < ns) (hss : 0 < ss) (hDs : 0 < Ds)
    (hww : 0 < ww) :
    Ls * (ww / ss) ^ 2 / (Ds * ns / (ss * Ls)) = Ls ^ 2 / Ds * ww ^ 2 / (ss * ns) := by
  field_simp

end BiasTemperatureDegradationUnderAReflecting
